import Mathlib

/-!
# Thermal shift of a wire-saw cut in a silicon ingot

A wire saw slices a silicon ingot. Ingot and wire-guiding rollers each have uniform temperature and expand freely from a common fixed point, with constant coefficients αᵢ and αᵣ. With thermal strains a = αᵣΔTᵣ and b = αᵢΔTᵢ, both scaled by a factor g, a groove initially at axial position x cuts the crystal point initially at x(1 + ga)/(1 + gb). This minus x is the cut's shift.

Each temperature rise ΔT is quadratic in s, the cut depth divided by the ingot diameter. It starts at zero, with mid-cut reading Mm, end reading Em and mid-cut excess H = Mm − Em/2.

To first order, the shift towards the fixed point, divided by x, is ps + 4qs(1 − s), where p = αᵢEmᵢ − αᵣEmᵣ and q = αᵢHᵢ − αᵣHᵣ (ingot minus rollers).
-/

open Real

namespace ThermalShiftOfAWireSaw

/-- For positive x, a and b, the derivative of the cut's shift x(1 + ga)/(1 + gb) − x with respect to g at g = 0 is x(a − b), the groove position times the roller strain minus the ingot strain. -/
theorem first_order_shift_from_strain_difference (x a b : ℝ) (hx : 0 < x) (ha : 0 < a) (hb : 0 < b) (hne : 1 + 0 * b ≠ 0) :
    deriv (fun g ↦ x * (1 + g * a) / (1 + g * b) - x) 0 = x * (a - b) := by
  have hder : HasDerivAt (fun g ↦ x * (1 + g * a) / (1 + g * b) - x) _ 0 :=
    (((((hasDerivAt_id' _).mul_const a).const_add 1).const_mul x).fun_div (((hasDerivAt_id' _).mul_const b).const_add 1) (by positivity)).sub_const x
  rw [hder.deriv]
  ring

/-- For positive readings Mm and Em, the temperature rise Em·s + 4(Mm − Em/2)s(1 − s) equals Mm at mid-cut, s = 1/2. -/
theorem temperature_quadratic_matches_mid_cut_reading (Mm Em : ℝ) (hMm : 0 < Mm) (hEm : 0 < Em) :
    Em * (1 / 2) + 4 * (Mm - Em / 2) * (1 / 2) * (1 - 1 / 2) = Mm := by
  ring

/-- For positive p and q, the relative shift towards the fixed point, ps + 4qs(1 − s), takes the value (p + 4q)²/(16q) at s = 1/2 + p/(8q). -/
theorem shift_parabola_value_at_vertex (p q : ℝ) (hp : 0 < p) (hq : 0 < q) :
    p * (1 / 2 + p / (8 * q)) + 4 * q * (1 / 2 + p / (8 * q)) * (1 - (1 / 2 + p / (8 * q))) = (p + 4 * q) ^ 2 / (16 * q) := by
  field_simp
  ring

end ThermalShiftOfAWireSaw
